import Mathlib

/-!
# Dose profile and extra dose of a bleachable contrast-enhancement layer

Monochromatic light crosses a layer of thickness d on a photoresist at normal incidence, without reflection or scattering. One immobile, initially uniform absorber bleaches irreversibly; product and matrix are transparent. The intensity I and unconverted fraction m at depth z obey Dill's equations ∂I/∂z = −AmI and ∂m/∂t = −CIm, with bleachable absorption coefficient A and rate constant C.

For incident dose E₀ and dose E_d delivered to the resist, the dimensionless variables are x = CE₀, y = CE_d, s = Az and a = Ad. The profile u = ln[1+(eˣ−1)e⁻ˢ] is C times the dose at depth z, mf = 1/[1+(eˣ−1)e⁻ˢ] is the unconverted fraction there, and J = ∂u/∂x is the local intensity divided by the incident intensity. With q = (1−e⁻ᵃ)e⁻ʸ, the final transmittance is 1−q, and a+ln(1−q) is C times the extra dose E₀−E_d. The theorems take these closed forms as given.
-/

open Real

namespace DoseProfileAndExtraDoseOf

/-- The derivative of the scaled dose u with respect to the scaled depth s is −(1 − mf), minus the fraction of molecules converted at that depth. -/
theorem dose_depth_derivative_eq_neg_converted_fraction (x s mf : ℝ) (hx : 0 < x) (hs : 0 < s) (hne : 1 + (exp x - 1) * exp (-s) ≠ 0)
    (emf : mf = 1 / (1 + (exp x - 1) * exp (-s))) :
    deriv (fun s ↦ log (1 + (exp x - 1) * exp (-s))) s = -(1 - mf) := by
  subst emf
  have hder : HasDerivAt (fun s ↦ log (1 + (exp x - 1) * exp (-s))) _ s :=
    (((hasDerivAt_id' _).fun_neg.exp.const_mul (exp x - 1)).const_add 1).log hne
  rw [hder.deriv]
  field_simp
  ring

/-- At the top of the layer, s = 0, the scaled dose u equals the scaled incident dose x. -/
theorem dose_at_top_eq_incident_dose (x : ℝ) (hx : 0 < x) :
    log (1 + (exp x - 1) * exp (-0)) = x := by
  norm_num

/-- At fixed depth, the derivative of the unconverted fraction mf with respect to the scaled incident dose x is −J·mf, where J = ∂u/∂x. -/
theorem unconverted_fraction_satisfies_bleaching_equation (x s J mf : ℝ) (hx : 0 < x) (hs : 0 < s) (hne : 1 + (exp x - 1) * exp (-s) ≠ 0)
    (eJ : J = deriv (fun x ↦ log (1 + (exp x - 1) * exp (-s))) x)
    (emf : mf = 1 / (1 + (exp x - 1) * exp (-s))) :
    deriv (fun x ↦ 1 / (1 + (exp x - 1) * exp (-s))) x = (-J) * mf := by
  subst emf eJ
  have hder1 : HasDerivAt (fun x ↦ 1 / (1 + (exp x - 1) * exp (-s))) _ x :=
    (hasDerivAt_const _ 1).fun_div ((((hasDerivAt_id' _).exp.sub_const 1).mul_const (exp (-s))).const_add 1) hne
  have hder2 : HasDerivAt (fun x ↦ log (1 + (exp x - 1) * exp (-s))) _ x :=
    ((((hasDerivAt_id' _).exp.sub_const 1).mul_const (exp (-s))).const_add 1).log hne
  rw [hder1.deriv, hder2.deriv]
  field_simp
  ring

/-- At zero incident dose, the unconverted fraction equals 1 at every scaled depth s > 0. -/
theorem unconverted_fraction_eq_one_before_exposure (s : ℝ) (hs : 0 < s) (hne : 1 + (exp 0 - 1) * exp (-s) ≠ 0) :
    1 / (1 + (exp 0 - 1) * exp (-s)) = 1 := by
  norm_num

/-- The expression 1 + eᵃ(eʸ − 1), whose logarithm is the scaled incident dose needed to deliver the scaled dose y, factorizes as eᵃ⁺ʸ(1 − q). -/
theorem incident_dose_log_argument_factorizes (y a q : ℝ) (hy : 0 < y) (ha : 0 < a) (eq : q = (1 - exp (-a)) * exp (-y)) :
    1 + exp a * (exp y - 1) = exp (a + y) * (1 - q) := by
  subst eq
  simp only [Real.exp_add, Real.exp_sub, Real.exp_neg]
  field_simp
  ring

/-- The derivative of the scaled extra dose a + ln(1 − q) with respect to the scaled delivered dose y is q/(1 − q). -/
theorem extra_dose_derivative_in_delivered_dose (y a q : ℝ) (hy : 0 < y) (ha : 0 < a) (hne : 1 - q ≠ 0)
    (eq : q = (1 - exp (-a)) * exp (-y)) :
    deriv (fun y ↦ a + log (1 - (1 - exp (-a)) * exp (-y))) y = q / (1 - q) := by
  subst eq
  have hder : HasDerivAt (fun y ↦ a + log (1 - (1 - exp (-a)) * exp (-y))) _ y :=
    ((((hasDerivAt_id' _).fun_neg.exp.const_mul (1 - exp (-a))).const_sub 1).log (by positivity)).const_add a
  rw [hder.deriv]
  ring

end DoseProfileAndExtraDoseOf
